import Mathlib

/-!
# Partly specular surfaces of a thin metal film

A metal film of thickness d carries a current along its plane. The model has a spherical Fermi surface, one relaxation time and two identical surfaces, each reflecting a fraction p of the electrons specularly, with p independent of angle. For electrons leaving the surface at z = 0 with direction cosine u to the normal, the field-induced deviation from equilibrium, relative to its bulk value, is 1 − B·exp(−z/(λu)), where λ is the bulk mean free path. The number B is thus the amplitude of the surface term. The symbol x stands for d/(λu), the path length across the film in units of λ. Electrons arriving at a surface have the relative deviation 1 − B·exp(−x). The boundary condition gives B = (1 − p)/(1 − p·exp(−x)).
-/

open Real

namespace PartlySpecularSurfacesOfAThin

/-- With B = (1 − p)/(1 − p·exp(−x)), the relative deviation of the electrons leaving a surface is p times that of the electrons arriving there. -/
theorem surface_amplitude_satisfies_boundary_condition (p x B : ℝ) (hp : 0 < p) (hx : 0 < x) (hne : 1 - p * exp (-x) ≠ 0)
    (eB : B = (1 - p) / (1 - p * exp (-x))) :
    1 - B = p * (1 - B * exp (-x)) := by
  subst eB
  field_simp
  ring

/-- The derivative of the surface amplitude B with respect to the specular fraction p, at fixed x and taken at p = 0, is −(1 − exp(−x)). -/
theorem deriv_surface_amplitude_at_zero_specularity (x : ℝ) (hx : 0 < x) (hne : 1 - 0 * exp (-x) ≠ 0) :
    deriv (fun p ↦ (1 - p) / (1 - p * exp (-x))) 0 = -(1 - exp (-x)) := by
  have hder : HasDerivAt (fun p ↦ (1 - p) / (1 - p * exp (-x))) _ 0 :=
    ((hasDerivAt_id' _).const_sub 1).fun_div (((hasDerivAt_id' _).mul_const (exp (-x))).const_sub 1) (by positivity)
  rw [hder.deriv]
  ring

/-- The relative deviation gained in crossing the film is B·(1 − exp(−x)). Its derivative with respect to the scaled path length x, at fixed p, is (1 − p)²·exp(−x)/(1 − p·exp(−x))². -/
theorem deriv_deviation_gain_wrt_path_length (p x : ℝ) (hp : 0 < p) (hx : 0 < x) (hne : 1 - p * exp (-x) ≠ 0)
    (hne1 : (1 - p * exp (-x)) ^ 2 ≠ 0) :
    deriv (fun x ↦ (1 - p) / (1 - p * exp (-x)) * (1 - exp (-x))) x = (1 - p) ^ 2 * exp (-x) / (1 - p * exp (-x)) ^ 2 := by
  have hder : HasDerivAt (fun x ↦ (1 - p) / (1 - p * exp (-x)) * (1 - exp (-x))) _ x :=
    ((hasDerivAt_const _ (1 - p)).fun_div (((hasDerivAt_id' _).fun_neg.exp.const_mul p).const_sub 1) hne).fun_mul ((hasDerivAt_id' _).fun_neg.exp.const_sub 1)
  rw [hder.deriv]
  field_simp
  ring

end PartlySpecularSurfacesOfAThin
